import Mathlib

/-!
# Algebraic steps in the nonrelativistic Lamb shift

A nonrelativistic, spinless electron (mass m, charge −e), bound to a fixed nucleus, couples to the vacuum field in the dipole approximation, to second order. Here k is the photon energy and Dl = E_b − E_a the transition energy from the studied state a to a state b, taken positive. Transition b contributes −k/(Dl + k) to the bare shift's integrand, up to a positive factor. In units of e²ħ²f/m, with f its oscillator strength, it contributes 1/(Dl² − k²) to the atomic polarisability and −1/k² to the free electron's.

For hydrogen 2p, xx = 1/4 − 1/ν² is the transition energy to shell ν ≥ 3 in rydbergs. In atomic units, the shell's weight Σ Dl·|⟨b|p|a⟩|² (p the momentum) is (xx/2)³(I₀²/3 + 2I₂²/3). The squared radial dipole integrals to s and d states are taken as I₀² = 8/(3xx⁶) and I₂² = 8(4xx + 3)/(3xx⁷), omitting their common factor ((ν − 2)/(ν + 2))^(2ν)/ν³.
-/

open Real

namespace AlgebraicStepsInTheNonrelativisticLamb

/-- For positive photon energy k and transition energy Dl, the mass counterterm's contribution 1 and the bare integrand −k/(Dl + k) add up to the renormalised integrand Dl/(Dl + k). -/
theorem mass_counterterm_plus_bare_integrand (k Dl : ℝ) (hk : 0 < k) (hDl : 0 < Dl) :
    1 - k / (Dl + k) = Dl / (Dl + k) := by
  field_simp
  ring

/-- For positive k and Dl away from resonance, subtracting the free-electron term −1/k² from the atomic polarisability term 1/(Dl² − k²) gives Dl²/(k²(Dl² − k²)). -/
theorem polarisability_term_minus_free_electron_term (k Dl : ℝ) (hk : 0 < k) (hDl : 0 < Dl) (hne : Dl ^ 2 - k ^ 2 ≠ 0)
    (hne1 : k ^ 2 * (Dl ^ 2 - k ^ 2) ≠ 0) :
    1 / (Dl ^ 2 - k ^ 2) + 1 / k ^ 2 = Dl ^ 2 / (k ^ 2 * (Dl ^ 2 - k ^ 2)) := by
  field_simp
  ring

/-- For xx > 0, the s and d contributions to the weight of a transition from hydrogen 2p, with angular factors 1/3 and 2/3 and their common factor omitted, add up to (2 + 3xx)/(3xx⁴). -/
theorem hydrogen_2p_weight_from_s_and_d_contributions (xx : ℝ) (hxx : 0 < xx) :
    (xx / 2) ^ 3 * (8 / (3 * xx ^ 6) / 3 + 2 / 3 * 8 * (4 * xx + 3) / (3 * xx ^ 7)) = (2 + 3 * xx) / (3 * xx ^ 4) := by
  field_simp
  ring

end AlgebraicStepsInTheNonrelativisticLamb
